import Mathlib

/-!
# Dissociative reduction and cleavage of a radical anion

A molecule RX takes up an electron and gives a radical R• and an anion X⁻, either directly or through the radical anion RX•⁻, which then cleaves. Homolysis is RX → R• + X•.

The standard molar Gibbs energies are gRX (RX), gR (R•), gX (X•), gXm (X⁻), gRXm (RX•⁻) and ge (electron, on the scale of the reference electrode). f is the Faraday constant. A standard reduction potential is minus the Gibbs energy of the one-electron reduction, divided by f.

For the temperature t, homolysis has the constant standard enthalpy H and entropy s. The potentials of X•/X⁻ and RX/RX•⁻ are linear in t with slopes b and b2. H, s, b and b2 are taken as positive. v0 is the constant term of the X•/X⁻ potential; in the cleavage slope it is this term minus that of RX/RX•⁻.
-/

open Real

namespace DissociativeReductionAndCleavageOfA

/-- The standard potential of RX/(R• + X⁻) equals that of X•/X⁻ minus the Gibbs energy of homolysis divided by the Faraday constant. -/
theorem dissociative_potential_from_homolysis_and_radical_reduction (gRX gR gX gXm ge f : ℝ) (hf : 0 < f) :
    (-(gR + gXm - gRX - ge)) / f = (-(gR + gX - gRX)) / f - (gXm - gX - ge) / f := by
  ring

/-- The standard Gibbs energy of the cleavage RX•⁻ → R• + X⁻ equals that of homolysis plus the Faraday constant times the potential of RX/RX•⁻ minus that of X•/X⁻. -/
theorem cleavage_energy_from_homolysis_and_potential_difference (gRX gR gX gXm gRXm ge f : ℝ) (hf : 0 < f) :
    gR + gXm - gRXm = gR + gX - gRX + f * ((-(gRXm - gRX - ge)) / f + (gXm - gX - ge) / f) := by
  field_simp
  ring

/-- The derivative of the standard potential of RX/(R• + X⁻) with respect to temperature is the homolysis entropy divided by the Faraday constant, plus the temperature slope of the X•/X⁻ potential. -/
theorem temperature_slope_of_dissociative_potential (v0 f t H s b : ℝ) (hf : 0 < f) (ht : 0 < t) (hH : 0 < H) (hs : 0 < s) (hb : 0 < b) :
    deriv (fun t ↦ (-(H - t * s)) / f + v0 + b * t) t = s / f + b := by
  have hder : HasDerivAt (fun t ↦ (-(H - t * s)) / f + v0 + b * t) _ t :=
    (((((hasDerivAt_id' _).mul_const s).const_sub H).fun_neg.div_const f).add_const v0).fun_add ((hasDerivAt_id' _).const_mul b)
  rw [hder.deriv]
  ring

/-- The derivative of the standard Gibbs energy of cleavage with respect to temperature is minus the homolysis entropy, plus the Faraday constant times the slope of the RX/RX•⁻ potential minus that of the X•/X⁻ potential. -/
theorem temperature_slope_of_cleavage_energy (v0 f t H s b b2 : ℝ) (hf : 0 < f) (ht : 0 < t) (hH : 0 < H) (hs : 0 < s) (hb : 0 < b)
    (hb2 : 0 < b2) :
    deriv (fun t ↦ H - t * s + f * (b2 * t - v0 - b * t)) t = (-s) + f * (b2 - b) := by
  have hder : HasDerivAt (fun t ↦ H - t * s + f * (b2 * t - v0 - b * t)) _ t :=
    (((hasDerivAt_id' _).mul_const s).const_sub H).fun_add (((((hasDerivAt_id' _).const_mul b2).sub_const v0).fun_sub ((hasDerivAt_id' _).const_mul b)).const_mul f)
  rw [hder.deriv]
  ring

end DissociativeReductionAndCleavageOfA
